import Mathlib

/-!
# Plane stress and the thermoelastic relaxation strength of a thin plate

A thin, flat, isotropic, linearly thermoelastic plate lies in the xy plane and has stress-free faces. Es is Young's modulus, n Poisson's ratio, al the linear expansion coefficient, th the temperature change, Tt the mean temperature and Cc the heat capacity per volume. ex, ey and ez are the normal strains along x, y and z. The Lamé constants are lam = Es·n/((1 + n)(1 − 2n)) and mus = Es/(2(1 + n)). Hooke's law is a premise: the normal stress along x is lam·(ex + ey + ez) + 2·mus·ex − Es·al·th/(1 − 2n), and likewise along z. The thickness strain is taken as ez = −n(ex + ey)/(1 − n) + (1 + n)·al·th/(1 − n). The theorems assume that Es, n, al, th, ex, ey, Tt and Cc are positive and that denominators are nonzero.
-/

open Real

namespace PlaneStressAndTheThermoelasticRelaxation

/-- With the given thickness strain, the elastic part of the normal stress along z equals the thermal term Es·al·th/(1 − 2n), so σ_zz = 0. -/
theorem thickness_strain_gives_zero_normal_stress (Es al th ex ey n ez lam mus : ℝ) (hEs : 0 < Es) (hal : 0 < al) (hth : 0 < th)
    (hex : 0 < ex) (hey : 0 < ey) (hn : 0 < n) (hne : 1 - n ≠ 0)
    (hne1 : (1 + n) * (1 - 2 * n) ≠ 0) (hne2 : 1 - 2 * n ≠ 0)
    (eez : ez = (-n) / (1 - n) * (ex + ey) + (1 + n) / (1 - n) * al * th)
    (elam : lam = Es * n / ((1 + n) * (1 - 2 * n))) (emus : mus = Es / (2 * (1 + n))) :
    lam * (ex + ey + ez) + 2 * mus * ez = Es * al * th / (1 - 2 * n) := by
  subst emus elam eez
  grind

/-- With the given thickness strain, the normal stress σ_xx is the elastic part Es·(ex + n·ey)/(1 − n²) plus the thermal stress −Es·al·th/(1 − n). -/
theorem in_plane_stress_under_plane_stress (Es al th ex ey n ez lam mus : ℝ) (hEs : 0 < Es) (hal : 0 < al) (hth : 0 < th)
    (hex : 0 < ex) (hey : 0 < ey) (hn : 0 < n) (hne : 1 - n ≠ 0)
    (hne1 : (1 + n) * (1 - 2 * n) ≠ 0) (hne2 : 1 - 2 * n ≠ 0) (hne3 : 1 - n ^ 2 ≠ 0)
    (eez : ez = (-n) / (1 - n) * (ex + ey) + (1 + n) / (1 - n) * al * th)
    (elam : lam = Es * n / ((1 + n) * (1 - 2 * n))) (emus : mus = Es / (2 * (1 + n))) :
    lam * (ex + ey + ez) + 2 * mus * ex - Es * al * th / (1 - 2 * n) = Es * (ex + n * ey) / (1 - n ^ 2) - Es * al * th / (1 - n) := by
  subst emus elam eez
  grind

/-- With the given thickness strain inserted, the derivative of the volume strain ex + ey + ez with respect to ex, at fixed ey and th, multiplied by the bulk thermal stress coefficient Es·al/(1 − 2n), equals the plate coefficient Es·al/(1 − n). -/
theorem coupling_times_volume_strain_derivative (Es al th ex ey n : ℝ) (hEs : 0 < Es) (hal : 0 < al) (hth : 0 < th) (hex : 0 < ex)
    (hey : 0 < ey) (hn : 0 < n) (hne : 1 - 2 * n ≠ 0) (hne1 : 1 - n ≠ 0) :
    Es * al / (1 - 2 * n) * deriv (fun ex ↦ ex + ey + ((-n) / (1 - n) * (ex + ey) + (1 + n) / (1 - n) * al * th)) ex = Es * al / (1 - n) := by
  have hder : HasDerivAt (fun ex ↦ ex + ey + ((-n) / (1 - n) * (ex + ey) + (1 + n) / (1 - n) * al * th)) _ ex :=
    ((hasDerivAt_id' _).add_const ey).fun_add ((((hasDerivAt_id' _).add_const ey).const_mul ((-n) / (1 - n))).add_const ((1 + n) / (1 - n) * al * th))
  rw [hder.deriv]
  field_simp
  ring

/-- The square of the plate coefficient Es·al/(1 − n), multiplied by Tt/Cc and divided by the plate modulus Es/(1 − n²), equals (Es·al²·Tt/Cc)(1 + n)/(1 − n). This is the expression for the relaxation strength of a plate bent as a cylinder. -/
theorem cylindrical_bending_relaxation_strength_identity (Es al Tt Cc n : ℝ) (hEs : 0 < Es) (hal : 0 < al) (hTt : 0 < Tt) (hCc : 0 < Cc)
    (hn : 0 < n) (hne : Es / (1 - n ^ 2) ≠ 0) (hne1 : 1 - n ≠ 0) (hne2 : 1 - n ^ 2 ≠ 0) :
    (Es * al / (1 - n)) ^ 2 * Tt / Cc / (Es / (1 - n ^ 2)) = Es * al ^ 2 * Tt / Cc * (1 + n) / (1 - n) := by
  field_simp
  ring

end PlaneStressAndTheThermoelasticRelaxation
